import Mathlib

/-!
# Optimum temperature of InN growth with partly cracked ammonia

InN grows from ammonia and excess indium. With β = 1/kT, the uncorrected growth rate is the nitrogen supply sA·exp(−β·sEa) minus the decomposition loss sB·exp(−β·(sEa+sW)). Here sA and sB are constant prefactors, sEa is the activation energy of the supply, and sW is the activation energy of decomposition minus sEa; all four are positive. The optimum lies at β₀ = ln[sB·(sEa+sW)/(sA·sEa)]/sW, where the ratio of loss to supply is sEa/(sEa+sW). The shift β − β₀ is db.

The inlet gas contains a mole fraction yy of ammonia, the rest being nitrogen. A fraction xx of the ammonia cracks as NH₃ → (1/2)N₂ + (3/2)H₂, which reduces the supply. The gas balance omits the indium precursor and exchange with the film. The fraction of the supply withheld at β₀ is ee.
-/

open Real

namespace OptimumTemperatureOfInnGrowthWith

/-- The uncorrected growth rate, divided by the supply at β₀, has zero derivative with respect to db at db = 0, where the ratio of loss to supply is sEa/(sEa + sW). -/
theorem growth_rate_stationary_at_optimum (sEa sW : ℝ) (hsEa : 0 < sEa) (hsW : 0 < sW) :
    deriv (fun db ↦ exp ((-sEa) * db) - sEa / (sEa + sW) * exp ((-(sEa + sW)) * db)) 0 = 0 := by
  have hder : HasDerivAt (fun db ↦ exp ((-sEa) * db) - sEa / (sEa + sW) * exp ((-(sEa + sW)) * db)) _ 0 :=
    ((hasDerivAt_id' _).const_mul (-sEa)).exp.fun_sub (((hasDerivAt_id' _).const_mul (-(sEa + sW))).exp.const_mul (sEa / (sEa + sW)))
  rw [hder.deriv]
  field_simp
  ring

/-- The amounts of ammonia, hydrogen and nitrogen obtained from one mole of inlet gas after cracking add up to 1 + xx·yy moles. -/
theorem total_moles_after_cracking (xx yy : ℝ) (hxx : 0 < xx) (hyy : 0 < yy) :
    yy * (1 - xx) + 3 * xx * yy / 2 + (1 - yy + xx * yy / 2) = 1 + xx * yy := by
  ring

/-- When the supply prefactor sA is multiplied by 1 − ee, the formula for the optimum β has derivative 1/sW with respect to ee at ee = 0. -/
theorem optimum_shift_from_reduced_supply_prefactor (sA sB sEa sW : ℝ) (hsA : 0 < sA) (hsB : 0 < sB) (hsEa : 0 < sEa) (hsW : 0 < sW)
    (hne : sA * (1 - 0) * sEa ≠ 0) :
    deriv (fun ee ↦ log (sB * (sEa + sW) / (sA * (1 - ee) * sEa)) / sW) 0 = 1 / sW := by
  have hder : HasDerivAt (fun ee ↦ log (sB * (sEa + sW) / (sA * (1 - ee) * sEa)) / sW) _ 0 :=
    (((hasDerivAt_const _ (sB * (sEa + sW))).fun_div ((((hasDerivAt_id' _).const_sub 1).const_mul sA).mul_const sEa) (by positivity)).log (by positivity)).div_const sW
  rw [hder.deriv]
  field_simp
  ring

/-- When the withheld supply is counted as extra loss by multiplying sB by 1 + ee·(sEa + sW)/sEa, the formula for the optimum β has derivative (1 + sW/sEa)/sW with respect to ee at ee = 0. -/
theorem optimum_shift_from_increased_loss_prefactor (sA sB sEa sW : ℝ) (hsA : 0 < sA) (hsB : 0 < sB) (hsEa : 0 < sEa) (hsW : 0 < sW) :
    deriv (fun ee ↦ log (sB * (1 + ee * (sEa + sW) / sEa) * (sEa + sW) / (sA * sEa)) / sW) 0 = (1 + sW / sEa) / sW := by
  have hder : HasDerivAt (fun ee ↦ log (sB * (1 + ee * (sEa + sW) / sEa) * (sEa + sW) / (sA * sEa)) / sW) _ 0 :=
    ((((((((hasDerivAt_id' _).mul_const (sEa + sW)).div_const sEa).const_add 1).const_mul sB).mul_const (sEa + sW)).div_const (sA * sEa)).log (by positivity)).div_const sW
  rw [hder.deriv]
  field_simp
  ring

end OptimumTemperatureOfInnGrowthWith
